import Mathlib

/-!
# Velocity and acceleration of a ballistic electron in a nonparabolic band

An electron moves without collisions in one isotropic conduction band. Its energy E ≥ 0 and crystal momentum p, both counted from the band minimum, obey E(1 + aE) = p²/(2m), so that E = (√(1 + 2ap²/m) − 1)/(2a). Here m is the mass at the band edge and a > 0, an inverse energy, is the nonparabolicity. Gp stands for the root √(1 + 2ap²/m), which equals 1 + 2aE. The velocity of the electron is the group velocity dE/dp.

A uniform, constant electric field exerts the force f on the electron, where f is the elementary charge times the field magnitude. The positive direction is that of the force. The electron starts at rest at time zero, so its momentum at time t is ft. Its velocity at time t is vt = (ft/m)/√(1 + 2a(ft)²/m), and the distance covered is its energy divided by f.
-/

open Real

namespace VelocityAndAccelerationOfABallistic

/-- The derivative of the band energy with respect to the momentum p, which is the group velocity, equals p/(m·Gp). -/
theorem group_velocity_eq_momentum_div_mass_mul_root (p a m Gp : ℝ) (hp : 0 < p) (ha : 0 < a) (hm : 0 < m)
    (eGp : Gp = √(1 + 2 * a * p ^ 2 / m)) :
    deriv (fun p ↦ (√(1 + 2 * a * p ^ 2 / m) - 1) / (2 * a)) p = p / (m * Gp) := by
  subst eGp
  have hder : HasDerivAt (fun p ↦ (√(1 + 2 * a * p ^ 2 / m) - 1) / (2 * a)) _ p :=
    (((((((hasDerivAt_id' _).fun_pow 2).const_mul (2 * a)).div_const m).const_add 1).sqrt (by positivity)).sub_const 1).div_const (2 * a)
  rw [hder.deriv]
  field_simp
  ring

/-- At the momentum ft, the derivative of the band energy with respect to momentum equals the velocity vt. -/
theorem group_velocity_at_time_t (a m f t vt : ℝ) (ha : 0 < a) (hm : 0 < m) (hf : 0 < f) (ht : 0 < t)
    (evt : vt = f * t / m / √(1 + 2 * a * (f * t) ^ 2 / m)) :
    deriv (fun p ↦ (√(1 + 2 * a * p ^ 2 / m) - 1) / (2 * a)) (f * t) = vt := by
  subst evt
  have hder : HasDerivAt (fun p ↦ (√(1 + 2 * a * p ^ 2 / m) - 1) / (2 * a)) _ (f * t) :=
    (((((((hasDerivAt_id' _).fun_pow 2).const_mul (2 * a)).div_const m).const_add 1).sqrt (by positivity)).sub_const 1).div_const (2 * a)
  rw [hder.deriv]
  field_simp
  ring

/-- The time derivative of the electron's velocity is f/m divided by the cube of √(1 + 2a(ft)²/m). -/
theorem acceleration_eq_force_div_mass_mul_root_cubed (a m f t : ℝ) (ha : 0 < a) (hm : 0 < m) (hf : 0 < f) (ht : 0 < t) :
    deriv (fun t ↦ f * t / m / √(1 + 2 * a * (f * t) ^ 2 / m)) t = f / m / (√(1 + 2 * a * (f * t) ^ 2 / m)) ^ 3 := by
  have hder : HasDerivAt (fun t ↦ f * t / m / √(1 + 2 * a * (f * t) ^ 2 / m)) _ t :=
    (((hasDerivAt_id' _).const_mul f).div_const m).fun_div (((((((hasDerivAt_id' _).const_mul f).fun_pow 2).const_mul (2 * a)).div_const m).const_add 1).sqrt (by positivity)) (by positivity)
  rw [hder.deriv]
  grind

/-- The time derivative of the distance (√(1 + 2a(ft)²/m) − 1)/(2af) equals the velocity vt. -/
theorem deriv_distance_eq_velocity (a m f t vt : ℝ) (ha : 0 < a) (hm : 0 < m) (hf : 0 < f) (ht : 0 < t)
    (evt : vt = f * t / m / √(1 + 2 * a * (f * t) ^ 2 / m)) :
    deriv (fun t ↦ (√(1 + 2 * a * (f * t) ^ 2 / m) - 1) / (2 * a) / f) t = vt := by
  subst evt
  have hder : HasDerivAt (fun t ↦ (√(1 + 2 * a * (f * t) ^ 2 / m) - 1) / (2 * a) / f) _ t :=
    (((((((((hasDerivAt_id' _).const_mul f).fun_pow 2).const_mul (2 * a)).div_const m).const_add 1).sqrt (by positivity)).sub_const 1).div_const (2 * a)).div_const f
  rw [hder.deriv]
  field_simp
  ring

end VelocityAndAccelerationOfABallistic
